import Mathlib

/-!
# The sign of the hole barrier in etch selectivity between n-type and p-type layers

An illuminated n-type layer and a p-type layer dissolve by consuming equally many holes per formula unit, so the selectivity (n-type over p-type etch rate) is the ratio of their hole fluxes. The n-type surface consumes the light-limited hole flux Js. The p-type surface consumes the transfer velocity ks times its surface hole density. Its holes are non-degenerate and in equilibrium with a bulk of hole density Nb, the ionised acceptor density.

Vs > 0 is the downward band bending, Vth = kT/q the thermal voltage, mob the hole mobility and x the depth. The flux theorems use the example potential ψ = Vs·exp(−x/a), with decay length a and field F = −dψ/dx. The net hole flux is mob·p·F − mob·Vth·dp/dx.

The hole density p = Nb·exp(−ψ/Vth) gives the selectivity Js·exp(Vs/Vth)/(ks·Nb). The wrong sign, p = Nb·exp(+ψ/Vth), gives Js·exp(−Vs/Vth)/(ks·Nb).
-/

open Real

namespace TheSignOfTheHoleBarrier

/-- In the potential ψ = Vs·exp(−x/a), the wrong-sign hole density p = Nb·exp(+ψ/Vth) carries a net flux equal to twice its drift flux, 2·mob·p·F with F = ψ/a. -/
theorem wrong_sign_hole_flux_is_twice_drift_flux (x a Vs Vth mob Nb : ℝ) (hx : 0 < x) (ha : 0 < a) (hVs : 0 < Vs) (hVth : 0 < Vth)
    (hmob : 0 < mob) (hNb : 0 < Nb) :
    mob * Nb * exp (Vs * exp ((-x) / a) / Vth) * (-deriv (fun x ↦ Vs * exp ((-x) / a)) x) - mob * Vth * deriv (fun x ↦ Nb * exp (Vs * exp ((-x) / a) / Vth)) x = 2 * mob * Nb * exp (Vs * exp ((-x) / a) / Vth) * Vs * exp ((-x) / a) / a := by
  have hder1 : HasDerivAt (fun x ↦ Vs * exp ((-x) / a)) _ x :=
    ((hasDerivAt_id' _).fun_neg.div_const a).exp.const_mul Vs
  have hder2 : HasDerivAt (fun x ↦ Nb * exp (Vs * exp ((-x) / a) / Vth)) _ x :=
    ((((hasDerivAt_id' _).fun_neg.div_const a).exp.const_mul Vs).div_const Vth).exp.const_mul Nb
  rw [hder1.deriv, hder2.deriv]
  field_simp
  ring

/-- In the potential ψ = Vs·exp(−x/a), the hole density p = Nb·exp(−ψ/Vth) satisfies mob·p·F = mob·Vth·dp/dx, so drift and diffusion cancel. -/
theorem drift_balances_diffusion_for_boltzmann_holes (x a Vs Vth mob Nb : ℝ) (hx : 0 < x) (ha : 0 < a) (hVs : 0 < Vs) (hVth : 0 < Vth)
    (hmob : 0 < mob) (hNb : 0 < Nb) :
    mob * Nb * exp ((-Vs) * exp ((-x) / a) / Vth) * (-deriv (fun x ↦ Vs * exp ((-x) / a)) x) = mob * Vth * deriv (fun x ↦ Nb * exp ((-Vs) * exp ((-x) / a) / Vth)) x := by
  have hder1 : HasDerivAt (fun x ↦ Vs * exp ((-x) / a)) _ x :=
    ((hasDerivAt_id' _).fun_neg.div_const a).exp.const_mul Vs
  have hder2 : HasDerivAt (fun x ↦ Nb * exp ((-Vs) * exp ((-x) / a) / Vth)) _ x :=
    ((((hasDerivAt_id' _).fun_neg.div_const a).exp.const_mul (-Vs)).div_const Vth).exp.const_mul Nb
  rw [hder1.deriv, hder2.deriv]
  field_simp

/-- The natural logarithm of the selectivity Js·exp(Vs/Vth)/(ks·Nb) rises with the band bending Vs at the slope 1/Vth, with the other parameters fixed. -/
theorem log_selectivity_slope_is_inverse_thermal_voltage (Vs Vth Nb ks Js : ℝ) (hVs : 0 < Vs) (hVth : 0 < Vth) (hNb : 0 < Nb) (hks : 0 < ks)
    (hJs : 0 < Js) :
    deriv (fun Vs ↦ log (Js * exp (Vs / Vth) / (ks * Nb))) Vs = 1 / Vth := by
  have hder : HasDerivAt (fun Vs ↦ log (Js * exp (Vs / Vth) / (ks * Nb))) _ Vs :=
    ((((hasDerivAt_id' _).div_const Vth).exp.const_mul Js).div_const (ks * Nb)).log (by positivity)
  rw [hder.deriv]
  field_simp

/-- The natural logarithm of the wrong-sign selectivity Js·exp(−Vs/Vth)/(ks·Nb) falls with the band bending Vs at the slope −1/Vth, with the other parameters fixed. -/
theorem wrong_sign_log_selectivity_slope_is_minus_inverse_thermal_voltage (Vs Vth Nb ks Js : ℝ) (hVs : 0 < Vs) (hVth : 0 < Vth) (hNb : 0 < Nb) (hks : 0 < ks)
    (hJs : 0 < Js) :
    deriv (fun Vs ↦ log (Js * exp ((-Vs) / Vth) / (ks * Nb))) Vs = (-1) / Vth := by
  have hder : HasDerivAt (fun Vs ↦ log (Js * exp ((-Vs) / Vth) / (ks * Nb))) _ Vs :=
    ((((hasDerivAt_id' _).fun_neg.div_const Vth).exp.const_mul Js).div_const (ks * Nb)).log (by positivity)
  rw [hder.deriv]
  field_simp

end TheSignOfTheHoleBarrier
